import Mathlib

/-!
# Noise induced on a quiet wire by a linear voltage ramp on its neighbour

A switching wire (aggressor) couples capacitively to a quiet wire (victim). The victim is one node with holding resistance Rs to ground, capacitance Cgs to ground and coupling capacitance Ccs to the aggressor. Inductance and dielectric conduction are neglected. Both wires start at zero voltage. The aggressor voltage u rises linearly to Vs in the time Ts and stays there. At victim voltage v, the victim's charge is Q = Cgs·v + Ccs·(v − u), and it changes only through the resistor.

Cs = Cgs + Ccs is the total capacitance, ks = Ccs/Cs the coupling fraction, taus = Rs·Cs the time constant and t the time. Vps is the victim's peak voltage, reached at t = Ts, and vdn is its decaying voltage at a time t after the ramp. Further, xs is the ramp duration divided by taus, and fs = (1 − exp(−xs))/xs.
-/

open Real

namespace NoiseInducedOnAQuietWire

/-- With the aggressor constant at Vs, the tail vdn = Vps·exp(−(t − Ts)/taus), where Vps = (Vs·Rs·Ccs/Ts)·(1 − exp(−Ts/taus)), satisfies the victim's charge balance dQ/dt = −vdn/Rs. -/
theorem decaying_tail_satisfies_charge_balance (t Rs Cgs Ccs Vs Ts Cs taus Vps vdn : ℝ) (ht : 0 < t) (hRs : 0 < Rs) (hCgs : 0 < Cgs)
    (hCcs : 0 < Ccs) (hVs : 0 < Vs) (hTs : 0 < Ts) (eCs : Cs = Cgs + Ccs)
    (etaus : taus = Rs * Cs) (eVps : Vps = Vs * Rs * Ccs / Ts * (1 - exp ((-Ts) / taus)))
    (evdn : vdn = Vps * exp ((-(t - Ts)) / taus)) :
    deriv (fun t ↦ Cgs * (Vs * Rs * Ccs / Ts * (1 - exp ((-Ts) / (Rs * (Cgs + Ccs)))) * exp ((-(t - Ts)) / (Rs * (Cgs + Ccs)))) + Ccs * (Vs * Rs * Ccs / Ts * (1 - exp ((-Ts) / (Rs * (Cgs + Ccs)))) * exp ((-(t - Ts)) / (Rs * (Cgs + Ccs))) - Vs)) t = (-vdn) / Rs := by
  subst evdn eVps etaus eCs
  have hder : HasDerivAt (fun t ↦ Cgs * (Vs * Rs * Ccs / Ts * (1 - exp ((-Ts) / (Rs * (Cgs + Ccs)))) * exp ((-(t - Ts)) / (Rs * (Cgs + Ccs)))) + Ccs * (Vs * Rs * Ccs / Ts * (1 - exp ((-Ts) / (Rs * (Cgs + Ccs)))) * exp ((-(t - Ts)) / (Rs * (Cgs + Ccs))) - Vs)) _ t :=
    (((((hasDerivAt_id' _).sub_const Ts).fun_neg.div_const (Rs * (Cgs + Ccs))).exp.const_mul (Vs * Rs * Ccs / Ts * (1 - exp ((-Ts) / (Rs * (Cgs + Ccs)))))).const_mul Cgs).fun_add ((((((hasDerivAt_id' _).sub_const Ts).fun_neg.div_const (Rs * (Cgs + Ccs))).exp.const_mul (Vs * Rs * Ccs / Ts * (1 - exp ((-Ts) / (Rs * (Cgs + Ccs)))))).sub_const Vs).const_mul Ccs)
  rw [hder.deriv]
  field_simp
  ring

/-- For a ramp of duration xs·taus, the expression for the victim's peak voltage equals the charge-sharing value ks·Vs times the factor fs = (1 − exp(−xs))/xs. -/
theorem peak_eq_charge_sharing_value_times_ramp_factor (xs Rs Cgs Ccs Vs fs Cs ks taus : ℝ) (hxs : 0 < xs) (hRs : 0 < Rs) (hCgs : 0 < Cgs)
    (hCcs : 0 < Ccs) (hVs : 0 < Vs) (efs : fs = (1 - exp (-xs)) / xs) (eCs : Cs = Cgs + Ccs)
    (eks : ks = Ccs / Cs) (etaus : taus = Rs * Cs) :
    Vs * Rs * Ccs / (xs * taus) * (1 - exp ((-(xs * taus)) / (Rs * (Cgs + Ccs)))) = ks * Vs * fs := by
  subst etaus eks eCs efs
  field_simp

end NoiseInducedOnAQuietWire
